import Mathlib

/-!
# Area projection of a tilted wafer in an ion beam scanned about a pivot

An ion beam is scanned in two directions about one pivot point, and the ions travel in straight lines from it to a flat, tilted wafer. The scan axis meets the wafer centre at the distance ell from the pivot, and th is the angle between the wafer normal and the scan axis. A wafer point has the coordinates x along the tilt axis through the centre and s along the wafer, perpendicular to that axis and up the tilt towards the source.

The reference plane passes through the wafer centre, normal to the scan axis. The straight line from the pivot through the wafer point crosses this plane at X = x·ell/(ell − s·sin th) and Y = s·cos th·ell/(ell − s·sin th). J is the Jacobian determinant ∂X/∂x·∂Y/∂s − ∂X/∂s·∂Y/∂x, with ∂Y/∂x = 0. It is the ratio of image area on the reference plane to wafer area.
-/

open Real

namespace AreaProjectionOfATiltedWafer

/-- The derivative of the crossing point's coordinate Y with respect to the wafer coordinate s is cos th/(1 − s·sin th/ell)². -/
theorem deriv_crossing_point_along_tilt (s ell th : ℝ) (hs : 0 < s) (hell : 0 < ell) (hth : 0 < th) (hne : ell - s * sin th ≠ 0)
    (hne1 : (1 - s * sin th / ell) ^ 2 ≠ 0) :
    deriv (fun s ↦ s * cos th * ell / (ell - s * sin th)) s = cos th / (1 - s * sin th / ell) ^ 2 := by
  have hder : HasDerivAt (fun s ↦ s * cos th * ell / (ell - s * sin th)) _ s :=
    (((hasDerivAt_id' _).mul_const (cos th)).mul_const ell).fun_div (((hasDerivAt_id' _).mul_const (sin th)).const_sub ell) hne
  rw [hder.deriv]
  field_simp
  ring

/-- The ratio J of image area on the reference plane to wafer area is cos th/(1 − s·sin th/ell)³. -/
theorem image_to_wafer_area_ratio (x s ell th J : ℝ) (hx : 0 < x) (hs : 0 < s) (hell : 0 < ell) (hth : 0 < th)
    (hne : ell - s * sin th ≠ 0) (hne1 : (1 - s * sin th / ell) ^ 3 ≠ 0)
    (eJ : J = deriv (fun x ↦ x * ell / (ell - s * sin th)) x * deriv (fun s ↦ s * cos th * ell / (ell - s * sin th)) s - deriv (fun s ↦ x * ell / (ell - s * sin th)) s * 0) :
    J = cos th / (1 - s * sin th / ell) ^ 3 := by
  subst eJ
  have hder1 : HasDerivAt (fun x ↦ x * ell / (ell - s * sin th)) _ x :=
    ((hasDerivAt_id' _).mul_const ell).div_const (ell - s * sin th)
  have hder2 : HasDerivAt (fun s ↦ s * cos th * ell / (ell - s * sin th)) _ s :=
    (((hasDerivAt_id' _).mul_const (cos th)).mul_const ell).fun_div (((hasDerivAt_id' _).mul_const (sin th)).const_sub ell) hne
  have hder3 : HasDerivAt (fun s ↦ x * ell / (ell - s * sin th)) _ s :=
    (hasDerivAt_const _ (x * ell)).fun_div (((hasDerivAt_id' _).mul_const (sin th)).const_sub ell) hne
  rw [hder1.deriv, hder2.deriv, hder3.deriv]
  field_simp
  ring

end AreaProjectionOfATiltedWafer
